import Mathlib

/-!
# Self-interstitial undersaturation in carbon-rich silicon

A carbon-rich region in silicon lies between carbon-free ends at point-defect equilibrium. Mobile interstitial carbon, self-interstitials and vacancies diffuse in one dimension, isothermally and without electric field. Premises are uniform diffusivities and equilibrium concentrations, local reaction equilibrium, no carbon clusters or internal defect sinks, and a quasi-stationary defect balance.

C_I, C_V and C_C are the concentrations of self-interstitials, vacancies and substitutional carbon; D_I and D_V are the defect diffusivities. C_I* and C_V* are equilibrium values, and D_C* is the carbon diffusivity at C_I = C_I*, referred to the gradient of C_C.

The symbols are r = D_C*C_C/(D_I C_I*) and v = D_V C_V*/(D_I C_I*). A positive trial value of the ratio C_I/C_I* is u, and sp is the positive root of (1 + r)u² − (1 − v)u − v = 0, with discriminant disc = (1 − v)² + 4v(1 + r).
-/

open Real

namespace SelfInterstitialUndersaturationInCarbonRich

/-- Multiplying the difference between the two sides of the flux balance u + ru − v/u = 1 − v by the interstitial ratio u gives the quadratic polynomial (1 + r)u² − (1 − v)u − v. -/
theorem flux_balance_mul_ratio_eq_quadratic (r v u : ℝ) (hr : 0 < r) (hv : 0 < v) (hu : 0 < u) :
    u * (u + r * u - v / u - (1 - v)) = (1 + r) * u ^ 2 - (1 - v) * u - v := by
  field_simp
  ring

/-- The derivative of the interstitial ratio sp with respect to the carbon parameter r, at fixed v, is −sp²/√disc. -/
theorem deriv_interstitial_ratio_wrt_carbon_parameter (r v disc sp : ℝ) (hr : 0 < r) (hv : 0 < v) (hne : √disc ≠ 0)
    (edisc : disc = (1 - v) ^ 2 + 4 * v * (1 + r))
    (esp : sp = (1 - v + √((1 - v) ^ 2 + 4 * v * (1 + r))) / (2 * (1 + r))) :
    deriv (fun r ↦ (1 - v + √((1 - v) ^ 2 + 4 * v * (1 + r))) / (2 * (1 + r))) r = (-sp ^ 2) / √disc := by
  subst esp edisc
  have hder : HasDerivAt (fun r ↦ (1 - v + √((1 - v) ^ 2 + 4 * v * (1 + r))) / (2 * (1 + r))) _ r :=
    ((((((hasDerivAt_id' _).const_add 1).const_mul (4 * v)).const_add ((1 - v) ^ 2)).sqrt (by positivity)).const_add (1 - v)).fun_div (((hasDerivAt_id' _).const_add 1).const_mul 2) (by positivity)
  rw [hder.deriv]
  grind

/-- The quadratic polynomial for the interstitial ratio u equals the carbon term ru² minus the product (1 − u)(u + v). -/
theorem quadratic_eq_carbon_term_sub_defect_product (r v u : ℝ) (hr : 0 < r) (hv : 0 < v) (hu : 0 < u) :
    (1 + r) * u ^ 2 - (1 - v) * u - v = r * u ^ 2 - (1 - u) * (u + v) := by
  ring

end SelfInterstitialUndersaturationInCarbonRich
